import Mathlib

/-!
# Heat capacity, mean and variance of the vibrational quantum number for degenerate harmonic modes

A molecule in an ideal Boltzmann gas at temperature t vibrates harmonically about its equilibrium geometry, with vibration separated from translation and rotation. Consider a set of d normal modes sharing a temperature-independent frequency ν; the theorems allow any positive real d. With Planck constant h and Boltzmann constant k, th = hν/k is the vibrational temperature and w = exp(−th/t) is the Boltzmann factor of one quantum.

Measured from the zero-point level, level v of the set has energy vhν. The following are taken as given: the partition function of the set is z = (1 − w)^(−d); its mean energy divided by k is d·th/(exp(th/t) − 1), whose derivative with respect to t is its heat capacity divided by k; applying w·∂/∂w to ln z once gives the mean of v, and twice its variance. In the theorems, log is the natural logarithm.
-/

open Real

namespace HeatCapacityMeanAndVarianceOf

/-- The derivative of d·th/(exp(th/t) − 1), the mean energy of the set divided by k, with respect to the temperature t is d·(th/t)²·exp(th/t)/(exp(th/t) − 1)². This is the heat capacity of the set in units of k. -/
theorem deriv_vibrational_energy_eq_heat_capacity (t th d : ℝ) (ht : 0 < t) (hth : 0 < th) (hd : 0 < d) (hne : exp (th / t) - 1 ≠ 0)
    (hne1 : (exp (th / t) - 1) ^ 2 ≠ 0) :
    deriv (fun t ↦ d * th / (exp (th / t) - 1)) t = d * (th / t) ^ 2 * exp (th / t) / (exp (th / t) - 1) ^ 2 := by
  have hder : HasDerivAt (fun t ↦ d * th / (exp (th / t) - 1)) _ t :=
    (hasDerivAt_const _ (d * th)).fun_div (((hasDerivAt_const _ th).fun_div (hasDerivAt_id' _) (by positivity)).exp.sub_const 1) hne
  rw [hder.deriv]
  ring

/-- Applying w·∂/∂w to ln z = −d·ln(1 − w) gives d·w/(1 − w), the expression for the mean quantum number v of the set. -/
theorem mean_quantum_number_from_log_partition_function (w d : ℝ) (hw : 0 < w) (hd : 0 < d) (hne : 1 - w ≠ 0) :
    w * deriv (fun w ↦ (-d) * log (1 - w)) w = d * w / (1 - w) := by
  have hder : HasDerivAt (fun w ↦ (-d) * log (1 - w)) _ w :=
    (((hasDerivAt_id' _).const_sub 1).log hne).const_mul (-d)
  rw [hder.deriv]
  ring

/-- Applying w·∂/∂w to the mean quantum number d·w/(1 − w) gives d·w/(1 − w)², the expression for the variance of v. -/
theorem quantum_number_variance_from_mean (w d : ℝ) (hw : 0 < w) (hd : 0 < d) (hne : 1 - w ≠ 0) (hne1 : (1 - w) ^ 2 ≠ 0) :
    w * deriv (fun w ↦ d * w / (1 - w)) w = d * w / (1 - w) ^ 2 := by
  have hder : HasDerivAt (fun w ↦ d * w / (1 - w)) _ w :=
    ((hasDerivAt_id' _).const_mul d).fun_div ((hasDerivAt_id' _).const_sub 1) hne
  rw [hder.deriv]
  ring

end HeatCapacityMeanAndVarianceOf
